import Mathlib

/-!
# A one-orbital impurity in a Fermi gas: Dyson denominator, bound-state weight and energy

Noninteracting electrons (mass m, g flavours) fill a parabolic band to Fermi wavenumber k_F. An impurity shifts one orbital, φ(r) = exp(−r/b)/(r√(2πb)), by u = −s²E₀, where E₀ = ħ²/(2mb²) and s is the dimensionless attraction strength.

The following expressions are taken as given. At energy z = −E₀y², y > 0, the orbital's free Green function is G = −1/(E₀(1+y)²). With the impurity it is G/D, where D = 1−uG = 1−s²/(1+y)². For s > 1 a bound state lies at y = s−1. With X = k_F·b and f(c) = (X²+c²)·arctan(c/X), the impurity energy is gE₀{−s² + [f(1+s)+f(1−s)−2f(1)]/π}. For wavenumber k, x = kb. The orbital's squared Fourier transform is 8πb³/(1+x²)², and w = (4/π)x²/(1+x²)² is its squared overlap, per unit x, with the free wave of zero angular momentum.
-/

open Real

namespace AOneOrbitalImpurityInA

/-- For s > 0 and y > 0, the Dyson denominator D = 1 − s²/(1+y)² equals (1−s+y)(1+s+y)/(1+y)². -/
theorem dyson_denominator_factorization (s y : ℝ) (hs : 0 < s) (hy : 0 < y) :
    1 - s ^ 2 / (1 + y) ^ 2 = (1 - s + y) * (1 + s + y) / (1 + y) ^ 2 := by
  field_simp
  ring

/-- In units E₀ = 1, with dD/dz = (dD/dy)/(−2y), the ratio G/(dD/dz) at y = s−1 equals (s−1)/s, provided s > 0 and the denominators are nonzero (so s ≠ 1). For s > 1 this ratio is the weight of the bound state on the orbital. -/
theorem bound_state_weight_on_orbital (s : ℝ) (hs : 0 < s)
    (hne : deriv (fun y ↦ 1 - s ^ 2 / (1 + y) ^ 2) (s - 1) / ((-2) * (s - 1)) ≠ 0)
    (hne1 : (1 + (s - 1)) ^ 2 ≠ 0) (hne2 : (-2) * (s - 1) ≠ 0) :
    (-1) / (1 + (s - 1)) ^ 2 / (deriv (fun y ↦ 1 - s ^ 2 / (1 + y) ^ 2) (s - 1) / ((-2) * (s - 1))) = (s - 1) / s := by
  have hder : HasDerivAt (fun y ↦ 1 - s ^ 2 / (1 + y) ^ 2) _ (s - 1) :=
    ((hasDerivAt_const _ (s ^ 2)).fun_div (((hasDerivAt_id' _).const_add 1).fun_pow 2) (by positivity)).const_sub 1
  rw [hder.deriv]
  field_simp
  ring

/-- For every filling X > 0, the closed-form impurity energy, in units of gE₀, is zero at s = 0. -/
theorem impurity_energy_vanishes_at_zero_strength (X : ℝ) (hX : 0 < X) :
    (-0 ^ 2) + ((X ^ 2 + (1 + 0) ^ 2) * arctan ((1 + 0) / X) + (X ^ 2 + (1 - 0) ^ 2) * arctan ((1 - 0) / X) - 2 * (X ^ 2 + 1) * arctan (1 / X)) / π = 0 := by
  ring

/-- For x > 0, the momentum-shell factor 4πx²/(2π)³ times 8π/(1+x²)², the orbital's squared Fourier transform in units of b³, equals the squared overlap w. -/
theorem shell_factor_times_fourier_weight_eq_overlap (x w : ℝ) (hx : 0 < x) (ew : w = 4 / π * x ^ 2 / (1 + x ^ 2) ^ 2) :
    4 * π * x ^ 2 / (2 * π) ^ 3 * 8 * π / (1 + x ^ 2) ^ 2 = w := by
  subst ew
  field_simp
  ring

end AOneOrbitalImpurityInA
